import Mathlib

/-!
# Methyl fraction in an equilibrated carbon–hydrogen gas as a function of [H]/[H₂]

In an ideal gas, the four abstraction steps CH₄ → CH₃ → CH₂ → CH → C, each consuming H and producing H₂, are equilibrated with constants q1, q2, q3, q4. The ratio r = [H]/[H₂] is set independently. The species with n hydrogens removed has concentration q1⋯qn·rⁿ relative to methane. Zs sums these five weights, and ns is the mean number of hydrogens removed per carbon. The methyl fraction peaks at ns = 1. P is the polynomial −1 + q1·q2·r² + 2·q1·q2·q3·r³ + 3·q1·q2·q3·q4·r⁴.

At the peak, y1, y2, y3, y4 are the fractions of carbon in CH₃, CH₂, CH, C, and ns = 1 makes the methane fraction y2 + 2·y3 + 3·y4. Multiplying r by s from the peak divides the methyl fraction by D(s) = (y2 + 2·y3 + 3·y4)/s + y1 + y2·s + y3·s² + y4·s³.
-/

open Real

namespace MethylFractionInAnEquilibratedCarbon

/-- For positive r and positive equilibrium constants, the polynomial P equals the sum of weights Zs times ns − 1, the mean number of hydrogens removed per carbon minus one. -/
theorem peak_polynomial_eq_weight_sum_mul_mean_removed_sub_one (r q1 q2 q3 q4 P Zs ns : ℝ) (hr : 0 < r) (hq1 : 0 < q1) (hq2 : 0 < q2) (hq3 : 0 < q3)
    (hq4 : 0 < q4)
    (eP : P = (-1) + q1 * q2 * r ^ 2 + 2 * q1 * q2 * q3 * r ^ 3 + 3 * q1 * q2 * q3 * q4 * r ^ 4)
    (eZs : Zs = 1 + q1 * r + q1 * q2 * r ^ 2 + q1 * q2 * q3 * r ^ 3 + q1 * q2 * q3 * q4 * r ^ 4)
    (ens : ns = (q1 * r + 2 * q1 * q2 * r ^ 2 + 3 * q1 * q2 * q3 * r ^ 3 + 4 * q1 * q2 * q3 * q4 * r ^ 4) / Zs) :
    P = Zs * (ns - 1) := by
  subst ens eZs eP
  field_simp
  ring

/-- The divisors of the methyl fraction for doubling and for halving r from the peak differ by D(2) − D(1/2) = (3/4)·y3 + (27/8)·y4, where y3 and y4 are the peak fractions of CH and bare carbon. -/
theorem methyl_loss_divisor_difference_doubling_vs_halving_ratio (y1 y2 y3 y4 : ℝ) (hy1 : 0 < y1) (hy2 : 0 < y2) (hy3 : 0 < y3) (hy4 : 0 < y4) :
    (y2 + 2 * y3 + 3 * y4) / 2 + y1 + 2 * y2 + 4 * y3 + 8 * y4 - (2 * (y2 + 2 * y3 + 3 * y4) + y1 + y2 / 2 + y3 / 4 + y4 / 8) = 3 * y3 / 4 + 27 * y4 / 8 := by
  ring

end MethylFractionInAnEquilibratedCarbon
